import Mathlib

/-!
# Vacancy emission from a spherical void: chemical potential and diffusion current

A spherical void in a rigid, isotropic, isothermal crystal shrinks by emitting vacancies. The vacancies are dilute and obey Fick's law with constant diffusivity.

For n vacancies on Ns lattice sites, with 1 ≪ n ≪ Ns, Stirling's formula gives the free energy n·gf + n·kT·(ln(n/Ns) − 1). Here kT is Boltzmann's constant times the absolute temperature, and gf is the free energy of forming one vacancy at a flat surface at zero pressure, without the entropy of mixing. The number n is treated as continuous.

The void has radius Rr and is alone in an infinite crystal; r is the distance from its centre and Dd the vacancy diffusivity. dC is the vacancy concentration (number per volume) at the wall minus that far away. The steady concentration exceeds its far value by dC·Rr/r. This profile and the free energy are taken as given. All quantities are positive.
-/

open Real

namespace VacancyEmissionFromASphericalVoid

/-- The derivative of the free energy n·gf + n·kT·(ln(n/Ns) − 1) with respect to the vacancy number n, which is the chemical potential of a vacancy, equals gf + kT·ln(n/Ns). -/
theorem vacancy_chemical_potential (kT n Ns gf : ℝ) (hkT : 0 < kT) (hn : 0 < n) (hNs : 0 < Ns) (hgf : 0 < gf) :
    deriv (fun n ↦ n * gf + n * kT * (log (n / Ns) - 1)) n = gf + kT * log (n / Ns) := by
  have hder : HasDerivAt (fun n ↦ n * gf + n * kT * (log (n / Ns) - 1)) _ n :=
    ((hasDerivAt_id' _).mul_const gf).fun_add (((hasDerivAt_id' _).mul_const kT).fun_mul ((((hasDerivAt_id' _).div_const Ns).log (by positivity)).sub_const 1))
  rw [hder.deriv]
  field_simp
  ring

/-- For the excess concentration dC·Rr/r, the outward vacancy current through a sphere of radius r, which is −4π·r²·Dd times the concentration's derivative with respect to r, equals 4π·Rr·Dd·dC, independent of r. -/
theorem steady_vacancy_current_independent_of_distance (r Rr Dd dC : ℝ) (hr : 0 < r) (hRr : 0 < Rr) (hDd : 0 < Dd) (hdC : 0 < dC) :
    (-4) * π * r ^ 2 * Dd * deriv (fun r ↦ dC * Rr / r) r = 4 * π * Rr * Dd * dC := by
  have hder : HasDerivAt (fun r ↦ dC * Rr / r) _ r :=
    (hasDerivAt_const _ (dC * Rr)).fun_div (hasDerivAt_id' _) (by positivity)
  rw [hder.deriv]
  field_simp
  ring

end VacancyEmissionFromASphericalVoid
